import Mathlib

/-!
# Charge pumping by a single trap level in a silicon MOSFET

A trap with one energy level in a silicon nMOSFET is driven by a gate that switches periodically between a high and a low level. The edges are instantaneous. At the high level the only process is electron capture, with time constant s; at the low level it is hole capture, with its own time constant.

The time since the start of a high phase is t, and y is the probability that the level holds an electron at that start. The factor a is exp(−(duration of the high phase)/s), and b is exp(−(duration of the low phase)/(hole capture time constant)). In the periodic state, the mean number of electrons pumped per cycle is (1 − a)(1 − b)/(1 − ab).
-/

open Real

namespace ChargePumpingByASingleTrap

/-- During the high phase, the occupancy 1 − (1 − y)·exp(−t/s) changes at a rate equal to the probability that the level is empty, divided by the electron capture time constant s. -/
theorem occupancy_satisfies_electron_capture_equation (t s y : ℝ) (ht : 0 < t) (hs : 0 < s) (hy : 0 < y) :
    deriv (fun t ↦ 1 - (1 - y) * exp ((-t) / s)) t = (1 - (1 - (1 - y) * exp ((-t) / s))) / s := by
  have hder : HasDerivAt (fun t ↦ 1 - (1 - y) * exp ((-t) / s)) _ t :=
    (((hasDerivAt_id' _).fun_neg.div_const s).exp.const_mul (1 - y)).const_sub 1
  rw [hder.deriv]
  ring

/-- The amount by which the mean number of electrons pumped per cycle differs from one, 1 − (1 − a)(1 − b)/(1 − ab), equals (a(1 − b) + b(1 − a))/(1 − ab). -/
theorem pumping_shortfall_from_one_electron_per_cycle (a b : ℝ) (ha : 0 < a) (hb : 0 < b) (hne : 1 - a * b ≠ 0) :
    1 - (1 - a) * (1 - b) / (1 - a * b) = (a * (1 - b) + b * (1 - a)) / (1 - a * b) := by
  field_simp
  ring

end ChargePumpingByASingleTrap
